import Mathlib

/-!
# Water balance and autocatalysis in metal-alkoxide oxide deposition

A perfectly stirred reactor at constant temperature, pressure and volume flow is fed with dilute metal alkoxide M(OR)ₘ and no water. Each hydrolysis event converts one alkoxide molecule to oxide, consumes m/2 water molecules and releases m alcohol molecules. A fraction phi of the alcohol dehydrates at once, each molecule returning one water molecule.

Hydrolysis events occur per unit volume and time at the rate k × alkoxide density × water density, with constant k. Af is the alkoxide number density in the feed, tau the residence time and w the water number density in the reactor. The active state has alkoxide density As = 1/(m(phi − 1/2) k tau) and water density ws = m(phi − 1/2)(Af − As).

In scaled form, a is the alkoxide density divided by Af, x = k tau w, Lam = m(phi − 1/2) k Af tau, and time is measured in units of tau.
-/

open Real

namespace WaterBalanceAndAutocatalysisInMetal

/-- With the alkoxide density held at its feed value Af, the net rate of change of the water density has the derivative (m(phi − 1/2) k Af tau − 1)/tau with respect to w at w = 0. -/
theorem deriv_water_rate_at_zero_water_in_feed_gas (m phi k Af tau : ℝ) (hm : 0 < m) (hphi : 0 < phi) (hk : 0 < k) (hAf : 0 < Af)
    (htau : 0 < tau) :
    deriv (fun w ↦ (-w) / tau - m / 2 * k * Af * w + phi * m * k * Af * w) 0 = (m * (phi - 1 / 2) * k * Af * tau - 1) / tau := by
  have hder : HasDerivAt (fun w ↦ (-w) / tau - m / 2 * k * Af * w + phi * m * k * Af * w) _ 0 :=
    (((hasDerivAt_id' _).fun_neg.div_const tau).fun_sub ((hasDerivAt_id' _).const_mul (m / 2 * k * Af))).fun_add ((hasDerivAt_id' _).const_mul (phi * m * k * Af))
  rw [hder.deriv]
  field_simp
  ring

/-- At the densities As and ws, the net supply of alkoxide by flow equals its consumption by hydrolysis. -/
theorem alkoxide_balance_in_active_state (m phi k Af tau As ws : ℝ) (hm : 0 < m) (hphi : 0 < phi) (hk : 0 < k) (hAf : 0 < Af)
    (htau : 0 < tau) (hne : m * (phi - 1 / 2) * k * tau ≠ 0)
    (eAs : As = 1 / (m * (phi - 1 / 2) * k * tau)) (ews : ws = m * (phi - 1 / 2) * (Af - As)) :
    (Af - As) / tau = k * As * ws := by
  subst ews eAs
  grind

/-- At the densities As and ws, the production of water by alcohol dehydration equals the sum of its removal by flow and its consumption by hydrolysis. -/
theorem water_balance_in_active_state (m phi k Af tau As ws : ℝ) (hm : 0 < m) (hphi : 0 < phi) (hk : 0 < k) (hAf : 0 < Af)
    (htau : 0 < tau) (hne : m * (phi - 1 / 2) * k * tau ≠ 0)
    (eAs : As = 1 / (m * (phi - 1 / 2) * k * tau)) (ews : ws = m * (phi - 1 / 2) * (Af - As)) :
    phi * m * k * As * ws = ws / tau + m / 2 * k * As * ws := by
  subst ews eAs
  field_simp
  ring

/-- Lam times the scaled alkoxide rate 1 − a − a x, plus the scaled water rate Lam a x − x, equals Lam − (x + Lam a). -/
theorem reaction_term_cancels_in_combined_scaled_balance (a x Lam : ℝ) (ha : 0 < a) (hx : 0 < x) (hLam : 0 < Lam) :
    Lam * (1 - a - a * x) + (Lam * a * x - x) = Lam - (x + Lam * a) := by
  ring

end WaterBalanceAndAutocatalysisInMetal
